import Mathlib

/-!
# Failure margin of a closest-vote majority on a DRAM bitline

An odd number nv of DRAM cells share charge completely, without leakage or coupling, with a bitline precharged to V_DD/2. Cells at V_DD outnumber those at 0 by one. Each has capacitance C(1+sv·x); for three cells, x is xa, xb, xc. The sense amplifier compares against V_DD/2 with offset S_o·xo. The x and xo are independent standard normal variables. bv is the bitline capacitance divided by C, uv = 2S_o/V_DD, and rv = sv/uv. With the total capacitance at its mean, the failure probability is the Gaussian tail beyond the margin Z = 1/√v, with variance v = nv·sv² + uv²(bv+nv)². In the few-row limit ev = nv/bv²; in the large-cell limit ev = 1/k, where scaling the cell area by k divides sv² and bv by k. The theorems take all variables real and, except those of differentiation, positive.
-/

open Real

namespace FailureMarginOfAClosestVote

/-- For three cells, the first two at V_DD and the third at 0, the bitline signal minus the amplifier offset, in units of V_DD and multiplied by twice the total capacitance in units of C, equals 1 + sv(xa + xb − xc) − uv(bv + 3)xo − uv·sv·xo(xa + xb + xc). -/
theorem three_cell_signal_minus_offset_rescaled (xa xb xc xo sv uv bv : ℝ) (hxa : 0 < xa) (hxb : 0 < xb) (hxc : 0 < xc) (hxo : 0 < xo)
    (hsv : 0 < sv) (huv : 0 < uv) (hbv : 0 < bv) :
    ((bv / 2 + (1 + sv * xa) + (1 + sv * xb)) / (bv + 3 + sv * (xa + xb + xc)) - 1 / 2 - uv * xo / 2) * 2 * (bv + 3 + sv * (xa + xb + xc)) = 1 + sv * (xa + xb - xc) - uv * (bv + 3) * xo - uv * sv * xo * (xa + xb + xc) := by
  field_simp
  ring

/-- At bv = 0, the derivative of ln Z with respect to the relative bitline capacitance bv is −1/(nv + rv²). -/
theorem log_margin_slope_at_zero_bitline_capacitance (uv nv rv : ℝ) (huv : 0 < uv) (hnv : 0 < nv) (hrv : 0 < rv)
    (hne : √(nv * (rv * uv) ^ 2 + uv ^ 2 * (0 + nv) ^ 2) ≠ 0) :
    deriv (fun bv ↦ log (1 / √(nv * (rv * uv) ^ 2 + uv ^ 2 * (bv + nv) ^ 2))) 0 = (-1) / (nv + rv ^ 2) := by
  have hder : HasDerivAt (fun bv ↦ log (1 / √(nv * (rv * uv) ^ 2 + uv ^ 2 * (bv + nv) ^ 2))) _ 0 :=
    ((hasDerivAt_const _ 1).fun_div ((((((hasDerivAt_id' _).add_const nv).fun_pow 2).const_mul (uv ^ 2)).const_add (nv * (rv * uv) ^ 2)).sqrt (by positivity)) (by positivity)).log (by positivity)
  rw [hder.deriv]
  field_simp
  rw [Real.sq_sqrt (by positivity)]
  ring

/-- The variance v, the sum of the mismatch and offset contributions, equals uv²[bv² + (2bv + rv²)nv + nv²], a quadratic in the row count nv. -/
theorem variance_quadratic_in_row_count (uv bv nv rv : ℝ) (huv : 0 < uv) (hbv : 0 < bv) (hnv : 0 < nv) (hrv : 0 < rv) :
    nv * (rv * uv) ^ 2 + uv ^ 2 * (bv + nv) ^ 2 = uv ^ 2 * (bv ^ 2 + (2 * bv + rv ^ 2) * nv + nv ^ 2) := by
  ring

/-- The scaled margin uv·bv·Z, written as 1/√(rv²·ev + (1 + bv·ev)²) with ev = nv/bv², has derivative −(2bv + rv²)/2 with respect to ev at ev = 0. -/
theorem scaled_margin_slope_in_few_row_limit (bv rv : ℝ) (hbv : 0 < bv) (hrv : 0 < rv) (hne : √(rv ^ 2 * 0 + (1 + bv * 0) ^ 2) ≠ 0) :
    deriv (fun ev ↦ 1 / √(rv ^ 2 * ev + (1 + bv * ev) ^ 2)) 0 = (-(2 * bv + rv ^ 2)) / 2 := by
  have hder : HasDerivAt (fun ev ↦ 1 / √(rv ^ 2 * ev + (1 + bv * ev) ^ 2)) _ 0 :=
    (hasDerivAt_const _ 1).fun_div ((((hasDerivAt_id' _).const_mul (rv ^ 2)).fun_add ((((hasDerivAt_id' _).const_mul bv).const_add 1).fun_pow 2)).sqrt (by positivity)) (by positivity)
  rw [hder.deriv]
  simp
  ring

/-- For cells whose area is scaled by k = 1/ev, the derivative of the logarithm of the margin with respect to ev at ev = 0 is −(2bv + rv²)/(2nv). -/
theorem log_margin_slope_in_large_cell_limit (uv bv nv rv : ℝ) (huv : 0 < uv) (hbv : 0 < bv) (hnv : 0 < nv) (hrv : 0 < rv)
    (hne : √(nv * (rv * uv) ^ 2 * 0 + uv ^ 2 * (nv + bv * 0) ^ 2) ≠ 0) :
    deriv (fun ev ↦ log (1 / √(nv * (rv * uv) ^ 2 * ev + uv ^ 2 * (nv + bv * ev) ^ 2))) 0 = (-(2 * bv + rv ^ 2)) / (2 * nv) := by
  have hder : HasDerivAt (fun ev ↦ log (1 / √(nv * (rv * uv) ^ 2 * ev + uv ^ 2 * (nv + bv * ev) ^ 2))) _ 0 :=
    ((hasDerivAt_const _ 1).fun_div ((((hasDerivAt_id' _).const_mul (nv * (rv * uv) ^ 2)).fun_add (((((hasDerivAt_id' _).const_mul bv).const_add nv).fun_pow 2).const_mul (uv ^ 2))).sqrt (by positivity)) (by positivity)).log (by positivity)
  rw [hder.deriv]
  field_simp
  rw [Real.sq_sqrt (by positivity)]
  ring

/-- At fixed offset xo, with the total capacitance fluctuating, the variance contributions sv²(1 − uv·xo)² of each of the (nv + 1)/2 cells at V_DD and sv²(−1 − uv·xo)² of each of the (nv − 1)/2 cells at 0 sum to nv·sv² + sv²(nv·uv²·xo² − 2uv·xo). -/
theorem closest_vote_variance_at_fixed_offset (xo sv uv nv : ℝ) (hxo : 0 < xo) (hsv : 0 < sv) (huv : 0 < uv) (hnv : 0 < nv) :
    sv ^ 2 * ((nv + 1) / 2 * (1 - uv * xo) ^ 2 + (nv - 1) / 2 * ((-1) - uv * xo) ^ 2) = nv * sv ^ 2 + sv ^ 2 * (nv * uv ^ 2 * xo ^ 2 - 2 * uv * xo) := by
  ring

end FailureMarginOfAClosestVote
